import Mathlib

/-!
# Elastic closure of a sinusoidal gap between two wafers

Two wafers, linear elastic isotropic plates with traction-free backs and frictionless bonding surfaces, close a small sinusoidal gap of wave number k.

For one wafer, x is k times the thickness and z is k times the depth. The plane-strain stress function, divided by its surface value, has the profile
F(z) = cosh(z) − a·(sinh(z) − z·cosh(z)) − b·z·sinh(z),
with a = (sinh(x)·cosh(x)+x)/(sinh²(x)−x²) and b = sinh²(x)/(sinh²(x)−x²). Shear stress is proportional to dF/dz.

For the pair, S1 and S2 are the surface stiffnesses (pressure amplitude per displacement amplitude), A1 is the gap amplitude, and u and A1−u are the displacement amplitudes of the first and second surface at closure. The quantity V(u) = S1·u²/2 + S2·(A1−u)²/2 is twice the area-averaged elastic energy per unit area.
-/

open Real

namespace ElasticClosureOfASinusoidalGap

/-- The normalized stress function profile F equals 1 at the loaded surface z = 0. -/
theorem stress_profile_eq_one_at_loaded_surface (x : ℝ) (hx : 0 < x) (hne : (sinh x) ^ 2 - x ^ 2 ≠ 0) :
    cosh 0 - (sinh x * cosh x + x) / ((sinh x) ^ 2 - x ^ 2) * (sinh 0 - 0 * cosh 0) - (sinh x) ^ 2 / ((sinh x) ^ 2 - x ^ 2) * 0 * sinh 0 = 1 := by
  norm_num

/-- The derivative dF/dz vanishes at z = 0, which is the condition of no shear traction on the bonding surface. -/
theorem stress_profile_slope_vanishes_at_loaded_surface (x : ℝ) (hx : 0 < x) (hne : (sinh x) ^ 2 - x ^ 2 ≠ 0) :
    deriv (fun z ↦ cosh z - (sinh x * cosh x + x) / ((sinh x) ^ 2 - x ^ 2) * (sinh z - z * cosh z) - (sinh x) ^ 2 / ((sinh x) ^ 2 - x ^ 2) * z * sinh z) 0 + 1 = 1 := by
  have hder : HasDerivAt (fun z ↦ cosh z - (sinh x * cosh x + x) / ((sinh x) ^ 2 - x ^ 2) * (sinh z - z * cosh z) - (sinh x) ^ 2 / ((sinh x) ^ 2 - x ^ 2) * z * sinh z) _ 0 :=
    ((hasDerivAt_id' _).cosh.fun_sub (((hasDerivAt_id' _).sinh.fun_sub ((hasDerivAt_id' _).fun_mul (hasDerivAt_id' _).cosh)).const_mul ((sinh x * cosh x + x) / ((sinh x) ^ 2 - x ^ 2)))).fun_sub (((hasDerivAt_id' _).const_mul ((sinh x) ^ 2 / ((sinh x) ^ 2 - x ^ 2))).fun_mul (hasDerivAt_id' _).sinh)
  rw [hder.deriv]
  norm_num

/-- The derivative dF/dz vanishes at z = x, which is the condition of no shear traction on the back of the wafer. -/
theorem stress_profile_slope_vanishes_at_back_surface (x : ℝ) (hx : 0 < x) (hne : (sinh x) ^ 2 - x ^ 2 ≠ 0) :
    deriv (fun z ↦ cosh z - (sinh x * cosh x + x) / ((sinh x) ^ 2 - x ^ 2) * (sinh z - z * cosh z) - (sinh x) ^ 2 / ((sinh x) ^ 2 - x ^ 2) * z * sinh z) x + 1 = 1 := by
  have hder : HasDerivAt (fun z ↦ cosh z - (sinh x * cosh x + x) / ((sinh x) ^ 2 - x ^ 2) * (sinh z - z * cosh z) - (sinh x) ^ 2 / ((sinh x) ^ 2 - x ^ 2) * z * sinh z) _ x :=
    ((hasDerivAt_id' _).cosh.fun_sub (((hasDerivAt_id' _).sinh.fun_sub ((hasDerivAt_id' _).fun_mul (hasDerivAt_id' _).cosh)).const_mul ((sinh x * cosh x + x) / ((sinh x) ^ 2 - x ^ 2)))).fun_sub (((hasDerivAt_id' _).const_mul ((sinh x) ^ 2 / ((sinh x) ^ 2 - x ^ 2))).fun_mul (hasDerivAt_id' _).sinh)
  rw [hder.deriv]
  field_simp
  ring

/-- The derivative dV/du vanishes at u = S2·A1/(S1+S2), the division of the gap at which both wafers carry tractions of equal amplitude. -/
theorem elastic_energy_stationary_at_equal_tractions (S1 S2 A1 : ℝ) (hS1 : 0 < S1) (hS2 : 0 < S2) (hA1 : 0 < A1) :
    deriv (fun u ↦ S1 * u ^ 2 / 2 + S2 * (A1 - u) ^ 2 / 2) (S2 * A1 / (S1 + S2)) + 1 = 1 := by
  have hder : HasDerivAt (fun u ↦ S1 * u ^ 2 / 2 + S2 * (A1 - u) ^ 2 / 2) _ (S2 * A1 / (S1 + S2)) :=
    ((((hasDerivAt_id' _).fun_pow 2).const_mul S1).div_const 2).fun_add (((((hasDerivAt_id' _).const_sub A1).fun_pow 2).const_mul S2).div_const 2)
  rw [hder.deriv]
  field_simp
  ring

/-- At u = S2·A1/(S1+S2), the contributions of the two wafers to V add up to half the series stiffness S1·S2/(S1+S2) times the squared gap amplitude A1². -/
theorem elastic_energy_at_equal_tractions_eq_series_stiffness_form (S1 S2 A1 : ℝ) (hS1 : 0 < S1) (hS2 : 0 < S2) (hA1 : 0 < A1) :
    S1 * (S2 * A1 / (S1 + S2)) ^ 2 / 2 + S2 * (A1 - S2 * A1 / (S1 + S2)) ^ 2 / 2 = S1 * S2 * A1 ^ 2 / (2 * (S1 + S2)) := by
  field_simp
  ring

end ElasticClosureOfASinusoidalGap
